import Mathlib

/-!
# Field time of a wafer scanner under acceleration and power limits

A scanner exposes a rectangular field through a slit at constant speed v. The exposure travel L is the field length plus the slit height, and a is the acceleration limit along the scan, both referred to the wafer plane. After the exposure the stage reverses with constant acceleration −a; at time t after the exposure ends, its position is L + vt − at²/2. The field time is exposure plus reversal, T(v) = L/v + 2v/a, excluding the sideways step. It is least at v* = √(aL/2), where T*² = 8L/a. Wd is the common width of field and slit, D the required dose (energy per area), and P the maximum power through the slit. With illumination constant in time and uniform across the width, the dose limits the speed to v_D = P/(D·Wd). L, v, a, P, Wd and D are positive.
-/

open Real

namespace FieldTimeOfAWaferScanner

/-- At the time 2v/a after the end of the exposure, the stage has velocity −v. -/
theorem velocity_reversed_after_reversal_time (L v a : ℝ) (hL : 0 < L) (hv : 0 < v) (ha : 0 < a) :
    deriv (fun t ↦ L + v * t - a * t ^ 2 / 2) (2 * v / a) = -v := by
  have hder : HasDerivAt (fun t ↦ L + v * t - a * t ^ 2 / 2) _ (2 * v / a) :=
    (((hasDerivAt_id' _).const_mul v).const_add L).fun_sub ((((hasDerivAt_id' _).fun_pow 2).const_mul a).div_const 2)
  rw [hder.deriv]
  grind

/-- The derivative of the field time L/v + 2v/a with respect to the scan speed v is −L/v² + 2/a. -/
theorem field_time_derivative_in_speed (L v a : ℝ) (hL : 0 < L) (hv : 0 < v) (ha : 0 < a) :
    deriv (fun v ↦ L / v + 2 * v / a) v = (-L) / v ^ 2 + 2 / a := by
  have hder : HasDerivAt (fun v ↦ L / v + 2 * v / a) _ v :=
    ((hasDerivAt_const _ L).fun_div (hasDerivAt_id' _) (by positivity)).fun_add (((hasDerivAt_id' _).const_mul 2).div_const a)
  rw [hder.deriv]
  ring

/-- At the speed v* = √(aL/2), the derivative of the exposure time L/v with respect to the speed is −2/a. -/
theorem exposure_time_slope_at_optimal_speed (L a : ℝ) (hL : 0 < L) (ha : 0 < a) :
    deriv (fun v ↦ L / v) (√(a * L / 2)) = (-2) / a := by
  have hder : HasDerivAt (fun v ↦ L / v) _ (√(a * L / 2)) :=
    (hasDerivAt_const _ L).fun_div (hasDerivAt_id' _) (by positivity)
  rw [hder.deriv]
  field_simp
  rw [Real.sq_sqrt (by positivity)]
  ring

/-- At the speed v* = √(aL/2), the braking distance v*²/(2a) equals L/4, a quarter of the exposure travel. -/
theorem overshoot_at_optimal_speed_is_quarter_travel (L a : ℝ) (hL : 0 < L) (ha : 0 < a) :
    (√(a * L / 2)) ^ 2 / (2 * a) = L / 4 := by
  field_simp
  rw [Real.sq_sqrt (by positivity)]
  ring

/-- At the dose-limited speed v_D = P/(D·Wd), the field time L/v_D + 2v_D/a equals D·Wd·L/P + 2P/(a·D·Wd). -/
theorem field_time_at_dose_limited_speed (L a P Wd D : ℝ) (hL : 0 < L) (ha : 0 < a) (hP : 0 < P) (hWd : 0 < Wd) (hD : 0 < D) :
    L / (P / (D * Wd)) + 2 * (P / (D * Wd)) / a = D * Wd * L / P + 2 * P / (a * D * Wd) := by
  field_simp

/-- With the dose-limited exposure time τ_D = D·Wd·L/P and T*² = 8L/a, the time τ_D + T*²/(4τ_D) equals D·Wd·L/P + 2P/(a·D·Wd), the field time at the dose-limited speed. -/
theorem dose_limited_field_time_from_exposure_time (L a P Wd D : ℝ) (hL : 0 < L) (ha : 0 < a) (hP : 0 < P) (hWd : 0 < Wd) (hD : 0 < D) :
    D * Wd * L / P + 8 * L / a / (4 * (D * Wd * L / P)) = D * Wd * L / P + 2 * P / (a * D * Wd) := by
  field_simp
  ring

end FieldTimeOfAWaferScanner
